import Mathlib

/-!
# Decay of an ion-ion plasma by diffusion and recombination

A quasineutral plasma of one positive and one negative singly charged ion species, without electrons, decays in a slab of width L between absorbing walls. Both species have temperature T. Their mobilities are up = μ₊ and um = μ₋, and vt = k_BT/e is the thermal voltage, so the Einstein relation gives D₊ = up·vt and D₋ = um·vt. They diffuse together with the coefficient D_ii = (μ₊D₋ + μ₋D₊)/(μ₊ + μ₋) and recombine at the rate k_rec·n² per volume, n being the local density.

Assuming a fixed profile cos(πx/L), with x measured from the midplane, the slab-averaged density n̄ obeys dn̄/dt = −νn̄ − K_rec·n̄². In the theorems, t is time, a = n₀ is the initial average density, v = ν = π²D_ii/L² is the wall-loss rate, q = K_rec = (π²/8)k_rec is the averaged recombination coefficient, and f is the decay law's value for n̄ at time t.
-/

open Real

namespace DecayOfAnIonIonPlasma

/-- With the Einstein relation at a common temperature, the coefficient (μ₊D₋ + μ₋D₊)/(μ₊ + μ₋) equals the harmonic mean 2D₊D₋/(D₊ + D₋) of the two ion diffusion coefficients. -/
theorem common_diffusion_coefficient_eq_harmonic_mean (up um vt : ℝ) (hup : 0 < up) (hum : 0 < um) (hvt : 0 < vt) :
    (up * (um * vt) + um * (up * vt)) / (up + um) = 2 * (up * vt) * (um * vt) / (up * vt + um * vt) := by
  field_simp
  ring

/-- The decay law n̄(t) = n₀·exp(−νt)/(1 + β(1 − exp(−νt))), with β = K_rec·n₀/ν, satisfies dn̄/dt = −νn̄ − K_rec·n̄² at any time t > 0 at which its denominator is nonzero. -/
theorem decay_law_satisfies_averaged_balance (t a q v f : ℝ) (ht : 0 < t) (ha : 0 < a) (hq : 0 < q) (hv : 0 < v)
    (hne : 1 + q * a / v * (1 - exp ((-v) * t)) ≠ 0)
    (ef : f = a * exp ((-v) * t) / (1 + q * a / v * (1 - exp ((-v) * t)))) :
    deriv (fun t ↦ a * exp ((-v) * t) / (1 + q * a / v * (1 - exp ((-v) * t)))) t = (-v) * f - q * f ^ 2 := by
  subst ef
  have hder : HasDerivAt (fun t ↦ a * exp ((-v) * t) / (1 + q * a / v * (1 - exp ((-v) * t)))) _ t :=
    (((hasDerivAt_id' _).const_mul (-v)).exp.const_mul a).fun_div (((((hasDerivAt_id' _).const_mul (-v)).exp.const_sub 1).const_mul (q * a / v)).const_add 1) hne
  rw [hder.deriv]
  field_simp

/-- At t = 0 the decay law takes the value n₀. -/
theorem decay_law_starts_at_initial_density (a q v : ℝ) (ha : 0 < a) (hq : 0 < q) (hv : 0 < v)
    (hne : 1 + q * a / v * (1 - exp ((-v) * 0)) ≠ 0) :
    a * exp ((-v) * 0) / (1 + q * a / v * (1 - exp ((-v) * 0))) = a := by
  norm_num

end DecayOfAnIonIonPlasma
